import Mathlib

/-!
# Electron shading at the bottom of a long trench

An infinitely long trench with absorbing vertical walls of height h and spacing w faces a plasma; a = h/w is its aspect ratio. Maxwellian electrons enter the mouth isotropically over the downward directions and travel in straight lines, without collisions or fields inside. At distance x from one wall, the electron flux at the bottom, as a fraction of the flux at the mouth, is

g(x) = ½[x/√(x² + h²) + (w − x)/√((w − x)² + h²)].

Its average over the width is the shading factor F = √(1 + a²) − a, the fraction of entering electrons that reaches the bottom. The theorems take these two expressions as given. In the expression for g, lengths are measured in units of w, so that w = 1 and h = a, and the wall lies at x = 0.
-/

open Real

namespace ElectronShadingAtTheBottomOf

/-- For a > 0, the derivative of the shading factor F = √(1 + a²) − a with respect to the aspect ratio a is a/√(1 + a²) − 1. -/
theorem shading_factor_derivative (a : ℝ) (ha : 0 < a) :
    deriv (fun a ↦ √(1 + a ^ 2) - a) a = a / √(1 + a ^ 2) - 1 := by
  have hder : HasDerivAt (fun a ↦ √(1 + a ^ 2) - a) _ a :=
    ((((hasDerivAt_id' _).fun_pow 2).const_add 1).sqrt (by positivity)).fun_sub (hasDerivAt_id' _)
  rw [hder.deriv]
  ring

/-- For a trench of width 1 and height a > 0, the expression g(x) for the local electron flux fraction at the bottom equals 1/(2√(1 + a²)) at the wall x = 0. -/
theorem local_electron_fraction_at_wall (a : ℝ) (ha : 0 < a) (hne : √(0 ^ 2 + a ^ 2) ≠ 0) (hne1 : √((1 - 0) ^ 2 + a ^ 2) ≠ 0) :
    (0 / √(0 ^ 2 + a ^ 2) + (1 - 0) / √((1 - 0) ^ 2 + a ^ 2)) / 2 = 1 / (2 * √(1 + a ^ 2)) := by
  ring

end ElectronShadingAtTheBottomOf
